import Mathlib

/-!
# King plot of isotope shifts with one higher-order term

For spin-zero isotopes A and B, the shift of line i is assumed to be ki·μ+fi·δ⟨r²⟩+gi·x. Here μ, δ⟨r²⟩ and x are differences, A minus B, of inverse nuclear mass, mean-square charge radius and one further nuclear quantity, the source. The isotope-independent coefficients are k1, k2, k3 (mass shift), f1, f2, f3 (field shift) and g1, g2, g3 (source).

For isotope pair a, the modified shifts ua, va, ta are the shifts of lines 1, 2, 3 divided by μ, while ya = δ⟨r²⟩/μ and za = x/μ; likewise for pairs b, c. The King plot shows the points (ua,va), (ub,vb), etc. Further, e12 = f1·g2−f2·g1, e13 = f1·g3−f3·g1, e23 = f2·g3−f3·g2 and slp = (zb−za)/(yb−ya). The symbols pA, pB, p0 denote ⟨r²⟩ of A, B and a reference isotope. A uniformly charged sphere has ⟨r⁴⟩ = (25/21)⟨r²⟩².
-/

open Real

namespace KingPlotOfIsotopeShiftsWith

/-- For the second-order field shift, the source difference (pA − p0)² − (pB − p0)² equals δ⟨r²⟩ = pA − pB times pA + pB − 2·p0. -/
theorem second_order_field_shift_source_factorizes (pA pB p0 : ℝ) (hpA : 0 < pA) (hpB : 0 < pB) (hp0 : 0 < p0) :
    (pA - p0) ^ 2 - (pB - p0) ^ 2 = (pA - pB) * (pA + pB - 2 * p0) := by
  ring

/-- The difference pA² − pB² equals the second-order source difference (pA − pB)(pA + pB − 2·p0) plus the linear term 2·p0·(pA − pB). -/
theorem difference_of_squares_eq_second_order_source_add_linear_term (pA pB p0 : ℝ) (hpA : 0 < pA) (hpB : 0 < pB) (hp0 : 0 < p0) :
    pA ^ 2 - pB ^ 2 = (pA - pB) * (pA + pB - 2 * p0) + 2 * p0 * (pA - pB) := by
  ring

/-- The slope of the King-plot chord through pairs a and b differs from f2/f1 by slp·e12/(f1·(f1 + slp·g1)), provided the denominators are nonzero. -/
theorem king_chord_slope_change (f1 f2 g1 g2 k1 k2 ya yb za zb e12 slp ua ub va vb : ℝ) (hne : yb - ya ≠ 0)
    (hne1 : ub - ua ≠ 0) (hne2 : f1 ≠ 0) (hne3 : f1 * (f1 + slp * g1) ≠ 0)
    (ee12 : e12 = f1 * g2 - f2 * g1) (eslp : slp = (zb - za) / (yb - ya))
    (eua : ua = k1 + f1 * ya + g1 * za) (eub : ub = k1 + f1 * yb + g1 * zb)
    (eva : va = k2 + f2 * ya + g2 * za) (evb : vb = k2 + f2 * yb + g2 * zb) :
    (vb - va) / (ub - ua) - f2 / f1 = slp * e12 / (f1 * (f1 + slp * g1)) := by
  subst evb eva eub eua eslp ee12
  grind

/-- For f1 ≠ 0, the modified shift va of line 2 is a linear function of ua, with intercept k2 − k1·f2/f1 and slope f2/f1, plus the source term (e12/f1)·za. -/
theorem king_relation_with_source_term (f1 f2 g1 g2 k1 k2 ya za e12 ua va : ℝ) (hne : f1 ≠ 0) (ee12 : e12 = f1 * g2 - f2 * g1)
    (eua : ua = k1 + f1 * ya + g1 * za) (eva : va = k2 + f2 * ya + g2 * za) :
    va = k2 - k1 * f2 / f1 + f2 / f1 * ua + e12 / f1 * za := by
  subst eva eua ee12
  field_simp
  ring

/-- For uniformly charged spheres, the difference in ⟨r⁴⟩ between isotope A and the reference, (25/21)(pA² − p0²), equals (25/21)(2·p0·δ⟨r²⟩ + (δ⟨r²⟩)²), where δ⟨r²⟩ = pA − p0. -/
theorem uniform_sphere_fourth_moment_difference (pA p0 : ℝ) (hpA : 0 < pA) (hp0 : 0 < p0) :
    25 / 21 * (pA ^ 2 - p0 ^ 2) = 25 / 21 * (2 * p0 * (pA - p0) + (pA - p0) ^ 2) := by
  ring

/-- For three pairs, the vector (uc − ub, ua − uc, ub − ua) is orthogonal to the vector (ua, ub, uc) of modified shifts of line 1. The identity is written with 1 added to both sides. -/
theorem cyclic_differences_orthogonal_to_modified_shifts (f1 g1 k1 ya yb yc za zb zc ua ub uc : ℝ) (eua : ua = k1 + f1 * ya + g1 * za)
    (eub : ub = k1 + f1 * yb + g1 * zb) (euc : uc = k1 + f1 * yc + g1 * zc) :
    1 + ua * (uc - ub) + ub * (ua - uc) + uc * (ub - ua) = 1 := by
  subst euc eub eua
  ring

/-- The determinants e12, e13, e23 of the field-shift and source coefficients of three lines satisfy f3·e12 − f2·e13 = −f1·e23. -/
theorem electronic_determinants_identity (f1 f2 f3 g1 g2 g3 e12 e13 e23 : ℝ) (ee12 : e12 = f1 * g2 - f2 * g1)
    (ee13 : e13 = f1 * g3 - f3 * g1) (ee23 : e23 = f2 * g3 - f3 * g2) :
    f3 * e12 - f2 * e13 = (-f1) * e23 := by
  subst ee23 ee13 ee12
  ring

/-- With one source and e12 ≠ 0, the modified shifts of three lines satisfy ta = (e23·k1 − e13·k2 + e12·k3)/e12 − (e23/e12)·ua + (e13/e12)·va. The coefficients of this plane do not contain the nuclear quantities ya and za. -/
theorem three_line_modified_shifts_lie_in_plane (f1 f2 f3 g1 g2 g3 k1 k2 k3 ya za e12 e13 e23 ta ua va : ℝ) (hne : e12 ≠ 0)
    (ee12 : e12 = f1 * g2 - f2 * g1) (ee13 : e13 = f1 * g3 - f3 * g1)
    (ee23 : e23 = f2 * g3 - f3 * g2) (eta : ta = k3 + f3 * ya + g3 * za)
    (eua : ua = k1 + f1 * ya + g1 * za) (eva : va = k2 + f2 * ya + g2 * za) :
    ta = (e23 * k1 - e13 * k2 + e12 * k3) / e12 - e23 / e12 * ua + e13 / e12 * va := by
  subst eva eua eta ee23 ee13 ee12
  grind

end KingPlotOfIsotopeShiftsWith
